import Mathlib

/-!
# Schottky-plot intercept and the image charge at a dielectric interface

Light lifts electrons from silicon over the barrier into an oxide. With the image force, the threshold photon energy falls linearly with the square root of the oxide field. PA and PB are the thresholds at the fields F1 and F2, phi0 is the zero-field barrier, and −sl is the slope of the threshold against √F.

For a dielectric emitter, the interface is the plane z = 0, with the oxide (relative permittivity ei) at z > 0 and the emitter (es) at z < 0. A point charge q sits in the oxide at distance d from the interface, and r is the distance from the normal through it. Potentials are in units of q/(4πε₀), charges in units of q. The oxide potential comes from the charge 1 at z = d and the image charge −(es − ei)/(es + ei) at z = −d, the emitter potential from a charge 1 + (es − ei)/(es + ei) at z = d.
-/

open Real

namespace SchottkyPlotInterceptAndTheImage

/-- If two thresholds at fields with different square roots lie on the line phi0 − sl·√F, the zero-field barrier phi0 equals (√F2·PA − √F1·PB)/(√F2 − √F1). -/
theorem zero_field_barrier_from_two_thresholds (phi0 F1 F2 sl PA PB : ℝ) (hphi0 : 0 < phi0) (hF1 : 0 < F1) (hF2 : 0 < F2) (hsl : 0 < sl)
    (hne : √F2 - √F1 ≠ 0) (ePA : PA = phi0 - sl * √F1) (ePB : PB = phi0 - sl * √F2) :
    (√F2 * PA - √F1 * PB) / (√F2 - √F1) = phi0 := by
  subst ePB ePA
  field_simp
  ring

/-- At the interface, the image-charge potential on the oxide side equals that on the emitter side at every distance r > 0 from the normal through the charge. -/
theorem image_potential_continuous_at_interface (es ei d r : ℝ) (hes : 0 < es) (hei : 0 < ei) (hd : 0 < d) (hr : 0 < r)
    (hne : √((0 - d) ^ 2 + r ^ 2) ≠ 0) (hne1 : √((0 + d) ^ 2 + r ^ 2) ≠ 0)
    (hne2 : es * √((0 - d) ^ 2 + r ^ 2) ≠ 0) :
    (1 / √((0 - d) ^ 2 + r ^ 2) - (es - ei) / (es + ei) / √((0 + d) ^ 2 + r ^ 2)) / ei = (1 + (es - ei) / (es + ei)) / (es * √((0 - d) ^ 2 + r ^ 2)) := by
  field_simp
  ring

/-- At the interface, the permittivity times the z-derivative of the potential has the same value for the oxide and emitter potentials, at every r > 0. The normal component of the electric displacement is thus continuous there. -/
theorem normal_displacement_continuous_at_interface (es ei d r : ℝ) (hes : 0 < es) (hei : 0 < ei) (hd : 0 < d) (hr : 0 < r)
    (hne : √((0 - d) ^ 2 + r ^ 2) ≠ 0) (hne1 : √((0 + d) ^ 2 + r ^ 2) ≠ 0)
    (hne2 : es * √((0 - d) ^ 2 + r ^ 2) ≠ 0) :
    ei * deriv (fun z ↦ (1 / √((z - d) ^ 2 + r ^ 2) - (es - ei) / (es + ei) / √((z + d) ^ 2 + r ^ 2)) / ei) 0 = es * deriv (fun z ↦ (1 + (es - ei) / (es + ei)) / (es * √((z - d) ^ 2 + r ^ 2))) 0 := by
  have hder1 : HasDerivAt (fun z ↦ (1 / √((z - d) ^ 2 + r ^ 2) - (es - ei) / (es + ei) / √((z + d) ^ 2 + r ^ 2)) / ei) _ 0 :=
    (((hasDerivAt_const _ 1).fun_div (((((hasDerivAt_id' _).sub_const d).fun_pow 2).add_const (r ^ 2)).sqrt (by positivity)) (by positivity)).fun_sub ((hasDerivAt_const _ ((es - ei) / (es + ei))).fun_div (((((hasDerivAt_id' _).add_const d).fun_pow 2).add_const (r ^ 2)).sqrt (by positivity)) (by positivity))).div_const ei
  have hder2 : HasDerivAt (fun z ↦ (1 + (es - ei) / (es + ei)) / (es * √((z - d) ^ 2 + r ^ 2))) _ 0 :=
    (hasDerivAt_const _ (1 + (es - ei) / (es + ei))).fun_div ((((((hasDerivAt_id' _).sub_const d).fun_pow 2).add_const (r ^ 2)).sqrt (by positivity)).const_mul es) (by positivity)
  rw [hder1.deriv, hder2.deriv]
  field_simp
  ring

end SchottkyPlotInterceptAndTheImage
